import Mathlib

/-!
# Nuclear attraction and electron repulsion from a four-term 1/Z expansion of the energy

A fixed number of electrons is bound to a point nucleus of charge Z, treated as continuous, without relativistic terms and in atomic units. The Hellmann–Feynman relation and the virial theorem, taken as premises, give the nuclear attraction as V_ne = Z·dE/dZ and the electron repulsion as V_ee = 2E − Z·dE/dZ, where E is the energy. Its 1/Z expansion, cut after four terms, has the form Z²·k0 + Z·k1 + k2 + k3/Z. Here k0, k1, k2 and k3 are the coefficients of Z², Z, 1 and 1/Z, independent of Z, and Eser is the value of this sum. The theorems evaluate both expressions for a sum of this form, with derivatives taken with respect to Z. They assume that Z and all four coefficients are positive, whereas the leading coefficient of a bound atom is negative.
-/

open Real

namespace NuclearAttractionAndElectronRepulsionFrom

/-- For E = Z²·k0 + Z·k1 + k2 + k3/Z with positive Z and positive coefficients, the nuclear attraction expression Z·dE/dZ equals 2Z²·k0 + Z·k1 − k3/Z, which does not contain k2. -/
theorem nuclear_attraction_of_four_term_series (Z k0 k1 k2 k3 : ℝ) (hZ : 0 < Z) (hk0 : 0 < k0) (hk1 : 0 < k1) (hk2 : 0 < k2)
    (hk3 : 0 < k3) :
    Z * deriv (fun Z ↦ Z ^ 2 * k0 + Z * k1 + k2 + k3 / Z) Z = 2 * Z ^ 2 * k0 + Z * k1 - k3 / Z := by
  have hder : HasDerivAt (fun Z ↦ Z ^ 2 * k0 + Z * k1 + k2 + k3 / Z) _ Z :=
    (((((hasDerivAt_id' _).fun_pow 2).mul_const k0).fun_add ((hasDerivAt_id' _).mul_const k1)).add_const k2).fun_add ((hasDerivAt_const _ k3).fun_div (hasDerivAt_id' _) (by positivity))
  rw [hder.deriv]
  field_simp
  ring

/-- For Eser = Z²·k0 + Z·k1 + k2 + k3/Z with positive Z and positive coefficients, the electron repulsion expression 2·Eser − Z·dEser/dZ equals Z·k1 + 2·k2 + 3·k3/Z, which does not contain k0. -/
theorem electron_repulsion_of_four_term_series (Z k0 k1 k2 k3 Eser : ℝ) (hZ : 0 < Z) (hk0 : 0 < k0) (hk1 : 0 < k1) (hk2 : 0 < k2)
    (hk3 : 0 < k3) (eEser : Eser = Z ^ 2 * k0 + Z * k1 + k2 + k3 / Z) :
    2 * Eser - Z * deriv (fun Z ↦ Z ^ 2 * k0 + Z * k1 + k2 + k3 / Z) Z = Z * k1 + 2 * k2 + 3 * k3 / Z := by
  subst eEser
  have hder : HasDerivAt (fun Z ↦ Z ^ 2 * k0 + Z * k1 + k2 + k3 / Z) _ Z :=
    (((((hasDerivAt_id' _).fun_pow 2).mul_const k0).fun_add ((hasDerivAt_id' _).mul_const k1)).add_const k2).fun_add ((hasDerivAt_const _ k3).fun_div (hasDerivAt_id' _) (by positivity))
  rw [hder.deriv]
  field_simp
  ring

end NuclearAttractionAndElectronRepulsionFrom
